import Mathlib

/-!
# Young's modulus, Poisson ratio and sound speeds of an isotropic elastic layer

A hexagonal crystal layer is elastically isotropic in its plane. For small in-plane strains ε_ij its elastic energy per area is ½ · lam · (ε_xx + ε_yy)² + mu · Σ_ij ε_ij², where mu is the shear modulus. Both constants, lam and mu, are taken to be positive.

The layer is pulled along x with its long edges free. Ys is the two-dimensional Young's modulus σ_xx/ε_xx, with the stress σ_xx as a force per length, and nus is the Poisson ratio −ε_yy/ε_xx. Their expressions in lam and mu are premises.

The squared speeds of the in-plane sound waves are (lam + 2 · mu)/ρ for the longitudinal wave and mu/ρ for the transverse one, where ρ is the mass per area. The quotient mu/(lam + 2 · mu) is therefore the squared ratio of the transverse to the longitudinal speed.
-/

open Real

namespace YoungSModulusPoissonRatioAnd

/-- The two-dimensional Young's modulus equals twice the shear modulus times one plus the Poisson ratio. -/
theorem young_modulus_eq_two_shear_modulus_mul_one_add_poisson (lam mu Ys nus : ℝ) (hlam : 0 < lam) (hmu : 0 < mu)
    (eYs : Ys = 4 * mu * (lam + mu) / (lam + 2 * mu)) (enus : nus = lam / (lam + 2 * mu)) :
    Ys = 2 * mu * (1 + nus) := by
  subst enus eYs
  field_simp
  ring

/-- The squared ratio of the transverse to the longitudinal sound speed, written as mu/(lam + 2 · mu), equals half of one minus the Poisson ratio. -/
theorem sq_sound_speed_ratio_eq_half_one_sub_poisson (lam mu nus : ℝ) (hlam : 0 < lam) (hmu : 0 < mu) (enus : nus = lam / (lam + 2 * mu)) :
    mu / (lam + 2 * mu) = (1 - nus) / 2 := by
  subst enus
  field_simp
  ring

end YoungSModulusPoissonRatioAnd
